import Mathlib

/-!
# Ion transport ahead of a growing copper deposit and the inferred mobilities

Copper trees grow as a plane front at constant speed vs into a still, neutral solution of a salt with charges ±z, carrying current density j. Only cations react.

Anions and cations have constant mobilities ua, uc (sum usum), transport numbers tas, tcs and diffusion coefficients Dan, Dcat (Einstein relation, Vs = RT/(zF)); Ds is the ambipolar coefficient. Fluxes count along x, toward the anode; current and fields oppositely. cs is the local concentration, gs = ∂cs/∂x, Eloc the local field, Js = j/(zF). In the bulk these become cb, 0, Es, Jb. The front removes the salt fraction ss; the liquid behind has no ion fluxes. prof is the concentration at distance xi ahead, ls its decay length.

From the measured front speed Ls and Gs = j/(zF·cb) one infers the anion transport number taf and cation mobility ucf. qs is the ratio tas/ss.
-/

open Real

namespace IonTransportAheadOfAGrowing

/-- With the local field Eloc = (Js − (Dcat − Dan)·gs)/(usum·cs), the anion flux minus the cation flux, each a sum of diffusion and drift, equals Js. -/
theorem anion_flux_minus_cation_flux_eq_scaled_current (ua uc Vs cs Js gs Dan Dcat usum Eloc : ℝ) (hua : 0 < ua) (huc : 0 < uc) (hVs : 0 < Vs)
    (hcs : 0 < cs) (hJs : 0 < Js) (eDan : Dan = Vs * ua) (eDcat : Dcat = Vs * uc)
    (eusum : usum = ua + uc) (eEloc : Eloc = (Js - (Dcat - Dan) * gs) / (usum * cs)) :
    (-Dan) * gs + ua * cs * Eloc - ((-Dcat) * gs - uc * cs * Eloc) = Js := by
  subst eEloc eusum eDcat eDan
  field_simp
  ring

/-- With the local field Eloc = (Js − (Dcat − Dan)·gs)/(usum·cs), the cation flux from diffusion and drift equals −Ds·gs − tcs·Js, where Ds = 2·Vs·usum·tas·tcs. -/
theorem cation_flux_in_ambipolar_form (ua uc Vs cs Js gs Dcat usum tas tcs Ds Dan Eloc : ℝ) (hua : 0 < ua) (huc : 0 < uc)
    (hVs : 0 < Vs) (hcs : 0 < cs) (hJs : 0 < Js) (eDcat : Dcat = Vs * uc)
    (eusum : usum = ua + uc) (etas : tas = ua / usum) (etcs : tcs = uc / usum)
    (eDs : Ds = 2 * Vs * usum * tas * tcs) (eDan : Dan = Vs * ua)
    (eEloc : Eloc = (Js - (Dcat - Dan) * gs) / (usum * cs)) :
    (-Dcat) * gs - uc * cs * Eloc = (-Ds) * gs - tcs * Js := by
  subst eEloc eDan eDs etcs etas eusum eDcat
  field_simp
  ring

/-- With the local field Eloc = (Js − (Dcat − Dan)·gs)/(usum·cs), the anion flux from diffusion and drift equals −Ds·gs + tas·Js, where Ds = 2·Vs·usum·tas·tcs. -/
theorem anion_flux_in_ambipolar_form (ua uc Vs cs Js gs Dan usum tas tcs Ds Dcat Eloc : ℝ) (hua : 0 < ua) (huc : 0 < uc)
    (hVs : 0 < Vs) (hcs : 0 < cs) (hJs : 0 < Js) (eDan : Dan = Vs * ua)
    (eusum : usum = ua + uc) (etas : tas = ua / usum) (etcs : tcs = uc / usum)
    (eDs : Ds = 2 * Vs * usum * tas * tcs) (eDcat : Dcat = Vs * uc)
    (eEloc : Eloc = (Js - (Dcat - Dan) * gs) / (usum * cs)) :
    (-Dan) * gs + ua * cs * Eloc = (-Ds) * gs + tas * Js := by
  subst eEloc eDcat eDs etcs etas eusum eDan
  field_simp
  ring

/-- Under the Einstein relation, the weighted mean tcs·Dan + tas·Dcat of the ionic diffusion coefficients equals the ambipolar coefficient Ds = 2·Vs·usum·tas·tcs. -/
theorem weighted_diffusion_coefficients_eq_ambipolar_coefficient (ua uc Vs Dan Dcat usum tas tcs Ds : ℝ) (hua : 0 < ua) (huc : 0 < uc) (hVs : 0 < Vs)
    (eDan : Dan = Vs * ua) (eDcat : Dcat = Vs * uc) (eusum : usum = ua + uc)
    (etas : tas = ua / usum) (etcs : tcs = uc / usum) (eDs : Ds = 2 * Vs * usum * tas * tcs) :
    tcs * Dan + tas * Dcat = Ds := by
  subst eDs etcs etas eusum eDcat eDan
  field_simp
  ring

/-- For the speed vs = ua·Es/ss and the profile prof = cb·(1 − ss·exp(−xi/ls)) with ls = 2·Vs·tcs·ss/Es, the anion flux in the frame of the front equals −vs·(1 − ss)·cb at every distance xi > 0. This is its value behind the front. -/
theorem anion_flux_in_front_frame_is_constant (ua uc Vs cb Es ss xi usum tas tcs Ds Jb ls prof vs : ℝ) (hua : 0 < ua) (huc : 0 < uc)
    (hVs : 0 < Vs) (hcb : 0 < cb) (hEs : 0 < Es) (hss : 0 < ss) (hxi : 0 < xi)
    (eusum : usum = ua + uc) (etas : tas = ua / usum) (etcs : tcs = uc / usum)
    (eDs : Ds = 2 * Vs * usum * tas * tcs) (eJb : Jb = cb * usum * Es)
    (els : ls = 2 * Vs * tcs * ss / Es) (eprof : prof = cb * (1 - ss * exp ((-xi) / ls)))
    (evs : vs = ua * Es / ss) :
    (-Ds) * deriv (fun xi ↦ cb * (1 - ss * exp ((-xi) / (2 * Vs * (uc / (ua + uc)) * ss / Es)))) xi + tas * Jb - vs * prof = (-vs) * (1 - ss) * cb := by
  subst evs eprof els eJb eDs etcs etas eusum
  have hder : HasDerivAt (fun xi ↦ cb * (1 - ss * exp ((-xi) / (2 * Vs * (uc / (ua + uc)) * ss / Es)))) _ xi :=
    ((((hasDerivAt_id' _).fun_neg.div_const (2 * Vs * (uc / (ua + uc)) * ss / Es)).exp.const_mul ss).const_sub 1).const_mul cb
  rw [hder.deriv]
  field_simp
  ring

/-- For the speed vs = ua·Es/ss and the profile prof = cb·(1 − ss·exp(−xi/ls)) with ls = 2·Vs·tcs·ss/Es, take the cation flux toward the front in its frame at any xi > 0 and subtract the part vs·(1 − ss)·cb that passes unreduced. The difference divided by vs, the moles of metal per swept volume, equals ss·cb/tas. -/
theorem cation_balance_gives_metal_content (ua uc Vs cb Es ss xi usum tas tcs Ds Jb ls prof vs : ℝ) (hua : 0 < ua) (huc : 0 < uc)
    (hVs : 0 < Vs) (hcb : 0 < cb) (hEs : 0 < Es) (hss : 0 < ss) (hxi : 0 < xi)
    (eusum : usum = ua + uc) (etas : tas = ua / usum) (etcs : tcs = uc / usum)
    (eDs : Ds = 2 * Vs * usum * tas * tcs) (eJb : Jb = cb * usum * Es)
    (els : ls = 2 * Vs * tcs * ss / Es) (eprof : prof = cb * (1 - ss * exp ((-xi) / ls)))
    (evs : vs = ua * Es / ss) :
    (Ds * deriv (fun xi ↦ cb * (1 - ss * exp ((-xi) / (2 * Vs * (uc / (ua + uc)) * ss / Es)))) xi + tcs * Jb + vs * prof - vs * (1 - ss) * cb) / vs = ss * cb / tas := by
  subst evs eprof els eJb eDs etcs etas eusum
  have hder : HasDerivAt (fun xi ↦ cb * (1 - ss * exp ((-xi) / (2 * Vs * (uc / (ua + uc)) * ss / Es)))) _ xi :=
    ((((hasDerivAt_id' _).fun_neg.div_const (2 * Vs * (uc / (ua + uc)) * ss / Es)).exp.const_mul ss).const_sub 1).const_mul cb
  rw [hder.deriv]
  field_simp
  ring

/-- At complete depletion (ss = 1), the deposition rate per area cb·(ua + uc)·Es divided by the front speed ua·Es gives the metal content cb + cb·uc/ua. -/
theorem metal_content_at_complete_depletion (ua uc cb Es : ℝ) (hua : 0 < ua) (huc : 0 < uc) (hcb : 0 < cb) (hEs : 0 < Es) :
    cb * (ua + uc) * Es / (ua * Es / 1) = cb + cb * uc / ua := by
  field_simp

/-- For the front speed vs = ua·Es/ss, the ratio Ds/vs equals the decay length ls = 2·Vs·tcs·ss/Es. -/
theorem ambipolar_coefficient_over_speed_eq_decay_length (ua uc Vs Es ss usum tas tcs Ds ls vs : ℝ) (hua : 0 < ua) (huc : 0 < uc) (hVs : 0 < Vs)
    (hEs : 0 < Es) (hss : 0 < ss) (eusum : usum = ua + uc) (etas : tas = ua / usum)
    (etcs : tcs = uc / usum) (eDs : Ds = 2 * Vs * usum * tas * tcs)
    (els : ls = 2 * Vs * tcs * ss / Es) (evs : vs = ua * Es / ss) :
    Ds / vs = ls := by
  subst evs els eDs etcs etas eusum
  field_simp

/-- For a nonzero inferred cation mobility ucf = Gs/Es − ss·Ls/Es, the relative sensitivity Gs·(∂ucf/∂Gs)/ucf, at fixed ss, Ls and Es, equals 1/(1 − taf), where taf = ss·Ls/Gs ≠ 1. -/
theorem relative_sensitivity_of_cation_mobility_to_scaled_current (Es ss Gs Ls taf ucf : ℝ) (hEs : 0 < Es) (hss : 0 < ss) (hGs : 0 < Gs) (hLs : 0 < Ls)
    (hne : ucf ≠ 0) (hne1 : 1 - taf ≠ 0) (etaf : taf = ss * Ls / Gs)
    (eucf : ucf = Gs / Es - ss * Ls / Es) :
    Gs * deriv (fun Gs ↦ Gs / Es - ss * Ls / Es) Gs / ucf = 1 / (1 - taf) := by
  subst eucf etaf
  have hder : HasDerivAt (fun Gs ↦ Gs / Es - ss * Ls / Es) _ Gs :=
    ((hasDerivAt_id' _).div_const Es).sub_const (ss * Ls / Es)
  rw [hder.deriv]
  field_simp

/-- For a nonzero inferred cation mobility ucf = Gs/Es − ss·Ls/Es, the relative sensitivity Ls·(∂ucf/∂Ls)/ucf, at fixed ss, Gs and Es, equals −taf/(1 − taf), where taf = ss·Ls/Gs ≠ 1. -/
theorem relative_sensitivity_of_cation_mobility_to_front_speed (Es ss Gs Ls taf ucf : ℝ) (hEs : 0 < Es) (hss : 0 < ss) (hGs : 0 < Gs) (hLs : 0 < Ls)
    (hne : ucf ≠ 0) (hne1 : 1 - taf ≠ 0) (etaf : taf = ss * Ls / Gs)
    (eucf : ucf = Gs / Es - ss * Ls / Es) :
    Ls * deriv (fun Ls ↦ Gs / Es - ss * Ls / Es) Ls / ucf = (-taf) / (1 - taf) := by
  subst eucf etaf
  have hder : HasDerivAt (fun Ls ↦ Gs / Es - ss * Ls / Es) _ Ls :=
    (((hasDerivAt_id' _).const_mul ss).div_const Es).const_sub (Gs / Es)
  rw [hder.deriv]
  field_simp

/-- For a nonzero inferred cation mobility ucf = Gs/Es − ss·Ls/Es, the relative sensitivity Es·(∂ucf/∂Es)/ucf, at fixed ss, Gs and Ls, equals −1. -/
theorem relative_sensitivity_of_cation_mobility_to_bulk_field (Es ss Gs Ls ucf : ℝ) (hEs : 0 < Es) (hss : 0 < ss) (hGs : 0 < Gs) (hLs : 0 < Ls)
    (hne : ucf ≠ 0) (eucf : ucf = Gs / Es - ss * Ls / Es) :
    Es * deriv (fun Es ↦ Gs / Es - ss * Ls / Es) Es / ucf = -1 := by
  subst eucf
  have hder : HasDerivAt (fun Es ↦ Gs / Es - ss * Ls / Es) _ Es :=
    ((hasDerivAt_const _ Gs).fun_div (hasDerivAt_id' _) (by positivity)).fun_sub ((hasDerivAt_const _ (ss * Ls)).fun_div (hasDerivAt_id' _) (by positivity))
  rw [hder.deriv]
  grind

/-- For qs > 0, the factor ss·(1 − qs·ss) of the decay length, evaluated at ss = (1 − qs)/qs, equals 1 − qs, which is its value at ss = 1. -/
theorem decay_length_factor_repeats_complete_depletion_value (qs : ℝ) (hqs : 0 < qs) :
    (1 - qs) / qs * (1 - qs * ((1 - qs) / qs)) = 1 - qs := by
  field_simp
  ring

end IonTransportAheadOfAGrowing
